import Mathlib

/-!
# Mean etch rate of an alternating oxide–nitride stack

A flat etch front moves downward through alternating layers of silicon oxide and silicon nitride. Interfaces are sharp, and each local etch rate is constant within its layer and independent of depth. The oxide and nitride thicknesses are a and b, and their local rates are u and v respectively, all positive. One pair takes the time a/u + b/v, so the mean etch rate, depth divided by time, is (a + b)/(a/u + b/v). Derivatives with respect to one of these four parameters hold the other three fixed.

In a second parametrization, q = a/(a + b) is the oxide thickness fraction, Am = q·u + (1 − q)·v is the thickness-weighted arithmetic mean of the local rates, and w = v − u is the rate gap. Then u = Am − (1 − q)·w, v = Am + q·w, and the inverse mean etch rate is q/u + (1 − q)/v.
-/

open Real

namespace MeanEtchRateOfAnAlternating

/-- At fixed arithmetic mean Am and oxide thickness fraction q, the derivative of the inverse mean etch rate with respect to the rate gap w is q(1 − q)(1/u² − 1/v²). Here the gap is positive, the oxide rate u = Am − (1 − q)w is nonzero, and the nitride rate is v = Am + qw. -/
theorem deriv_inverse_mean_rate_wrt_rate_gap (w Am q : ℝ) (hw : 0 < w) (hAm : 0 < Am) (hq : 0 < q) (hne : Am - (1 - q) * w ≠ 0)
    (hne1 : (Am - (1 - q) * w) ^ 2 ≠ 0) :
    deriv (fun w ↦ q / (Am - (1 - q) * w) + (1 - q) / (Am + q * w)) w = q * (1 - q) * (1 / (Am - (1 - q) * w) ^ 2 - 1 / (Am + q * w) ^ 2) := by
  have hder : HasDerivAt (fun w ↦ q / (Am - (1 - q) * w) + (1 - q) / (Am + q * w)) _ w :=
    ((hasDerivAt_const _ q).fun_div (((hasDerivAt_id' _).const_mul (1 - q)).const_sub Am) hne).fun_add ((hasDerivAt_const _ (1 - q)).fun_div (((hasDerivAt_id' _).const_mul q).const_add Am) (by positivity))
  rw [hder.deriv]
  ring

/-- The logarithmic sensitivity of the mean etch rate to the nitride rate, that is, v times the derivative of its logarithm with respect to v, equals the fraction of the time per pair spent in the nitride. -/
theorem log_sensitivity_to_nitride_rate_eq_nitride_time_fraction (a b u v : ℝ) (ha : 0 < a) (hb : 0 < b) (hu : 0 < u) (hv : 0 < v) :
    v * deriv (fun v ↦ log ((a + b) / (a / u + b / v))) v = b / v / (a / u + b / v) := by
  have hder : HasDerivAt (fun v ↦ log ((a + b) / (a / u + b / v))) _ v :=
    ((hasDerivAt_const _ (a + b)).fun_div (((hasDerivAt_const _ b).fun_div (hasDerivAt_id' _) (by positivity)).const_add (a / u)) (by positivity)).log (by positivity)
  rw [hder.deriv]
  field_simp
  ring

/-- The logarithmic sensitivity of the mean etch rate to the oxide thickness, that is, a times the derivative of its logarithm with respect to a, equals ab(u − v)/((a + b)(av + bu)). -/
theorem log_sensitivity_to_oxide_thickness (a b u v : ℝ) (ha : 0 < a) (hb : 0 < b) (hu : 0 < u) (hv : 0 < v) :
    a * deriv (fun a ↦ log ((a + b) / (a / u + b / v))) a = a * b * (u - v) / ((a + b) * (a * v + b * u)) := by
  have hder : HasDerivAt (fun a ↦ log ((a + b) / (a / u + b / v))) _ a :=
    (((hasDerivAt_id' _).add_const b).fun_div (((hasDerivAt_id' _).div_const u).add_const (b / v)) (by positivity)).log (by positivity)
  rw [hder.deriv]
  field_simp
  ring

/-- The thickness-weighted arithmetic mean of the local rates minus the mean etch rate equals ab(v − u)²/((a + b)(av + bu)). -/
theorem arithmetic_mean_sub_mean_etch_rate (a b u v : ℝ) (ha : 0 < a) (hb : 0 < b) (hu : 0 < u) (hv : 0 < v) :
    (a * u + b * v) / (a + b) - (a + b) / (a / u + b / v) = a * b * (v - u) ^ 2 / ((a + b) * (a * v + b * u)) := by
  field_simp
  ring

end MeanEtchRateOfAnAlternating
